import Mathlib

/-!
# Derivatives in the Topping model of an adsorbed dipole layer

Identical adsorbed molecules form a square or hexagonal lattice with nn molecules per unit area. Each is a point dipole normal to the surface with moment pp = pz+4πε₀aE, where pz is the isolated adsorbed molecule's moment, a its polarizability volume, and E the other molecules' normal vacuum field. Summing over distances R to the others defines κ by Σ1/R³ = κ·nn^(3/2); put k = κa and x = k·nn^(3/2).

These model expressions are taken as given. One dipole's potential at lateral distance r and height z+y (a height z shifted by y) is pp/(4πε₀) times (z+y)/(r²+(z+y)²)^(3/2). The energy per molecule is ((pp−pz)²+x·pp²)/(8πε₀a). The Topping moment is pp = pz/(1+x). The work function changes by −e·nn·pp/ε₀, with e the elementary charge. All variables in the theorems are positive.
-/

open Real

namespace DerivativesInTheToppingModelOf

/-- The derivative of minus the inverse distance, −1/√(r²+(z+y)²), with respect to the height shift y is (z+y)/(r²+(z+y)²)^(3/2). This is the dipole potential at height z+y divided by pp/(4πε₀). -/
theorem height_deriv_neg_inverse_distance_eq_dipole_potential_shape (r z y : ℝ) (hr : 0 < r) (hz : 0 < z) (hy : 0 < y) :
    deriv (fun y ↦ (-1) / √(r ^ 2 + (z + y) ^ 2)) y = (z + y) / (√(r ^ 2 + (z + y) ^ 2)) ^ 3 := by
  have hder : HasDerivAt (fun y ↦ (-1) / √(r ^ 2 + (z + y) ^ 2)) _ y :=
    (hasDerivAt_const _ (-1)).fun_div (((((hasDerivAt_id' _).const_add z).fun_pow 2).const_add (r ^ 2)).sqrt (by positivity)) (by positivity)
  rw [hder.deriv]
  ring

/-- The energy per molecule multiplied by 4πε₀a has derivative (1+x)·pp − pz with respect to the moment pp, at fixed x and pz. -/
theorem deriv_scaled_energy_wrt_moment (x pp pz : ℝ) (hx : 0 < x) (hpp : 0 < pp) (hpz : 0 < pz) :
    deriv (fun pp ↦ ((pp - pz) ^ 2 + x * pp ^ 2) / 2) pp = (1 + x) * pp - pz := by
  have hder : HasDerivAt (fun pp ↦ ((pp - pz) ^ 2 + x * pp ^ 2) / 2) _ pp :=
    ((((hasDerivAt_id' _).sub_const pz).fun_pow 2).fun_add (((hasDerivAt_id' _).fun_pow 2).const_mul x)).div_const 2
  rw [hder.deriv]
  ring

/-- The density nn times the derivative with respect to nn of the relative Topping moment pp/pz = 1/(1+x) equals −(3/2)·x/(1+x)², where x = k·nn^(3/2). -/
theorem density_mul_deriv_relative_topping_moment (k nn : ℝ) (hk : 0 < k) (hnn : 0 < nn) :
    nn * deriv (fun nn ↦ 1 / (1 + k * (√nn) ^ 3)) nn = (-(3 / 2)) * k * (√nn) ^ 3 / (1 + k * (√nn) ^ 3) ^ 2 := by
  have hder : HasDerivAt (fun nn ↦ 1 / (1 + k * (√nn) ^ 3)) _ nn :=
    (hasDerivAt_const _ 1).fun_div (((((hasDerivAt_id' _).sqrt (by positivity)).fun_pow 3).const_mul k).const_add 1) (by positivity)
  rw [hder.deriv]
  grind

/-- The work function change divided by −e·pz/ε₀, which is nn/(1+x) with x = k·nn^(3/2), has derivative (1 − x/2)/(1+x)² with respect to the density nn. -/
theorem deriv_scaled_work_function_change_wrt_density (k nn : ℝ) (hk : 0 < k) (hnn : 0 < nn) :
    deriv (fun nn ↦ nn / (1 + k * (√nn) ^ 3)) nn = (1 - k * (√nn) ^ 3 / 2) / (1 + k * (√nn) ^ 3) ^ 2 := by
  have hder : HasDerivAt (fun nn ↦ nn / (1 + k * (√nn) ^ 3)) _ nn :=
    (hasDerivAt_id' _).fun_div (((((hasDerivAt_id' _).sqrt (by positivity)).fun_pow 3).const_mul k).const_add 1) (by positivity)
  rw [hder.deriv]
  grind

end DerivativesInTheToppingModelOf
